import Mathlib

/-!
# Size elasticity and supply sensitivity of delay in a ripple-carry adder

An adder's carry chain is modelled as n identical stages at supply voltage V, each driving a transistor capacitance plus a fixed wire load C. The relative size s > 0 is the ratio of transistor capacitance to wire load. The energy per addition is E = nCV²(1 + s) and the delay is D = n t₀ g(V)(1 + 1/s), where t₀ is a constant time and g(V) is proportional to V/(V − Vₜ)^A, with threshold Vₜ.

At fixed V, ln E and ln D equal log(1 + s) and log(1 + 1/s) up to additive constants; log is the natural logarithm, and deriv differentiates with respect to s. At fixed s, the delay's supply sensitivity is γ = −∂ln D/∂ln V = [(A − 1)V + Vₜ]/(V − Vₜ). We write u = Vₜ, y = V − Vₜ and b = A − 1, all positive.
-/

open Real

namespace SizeElasticityAndSupplySensitivityOf

/-- At fixed supply, the size elasticity −(∂ln E/∂s)/(∂ln D/∂s) equals the relative size s, for s > 0 and a nonzero derivative in the denominator. -/
theorem size_elasticity_eq_relative_size (s : ℝ) (hs : 0 < s) (hne : deriv (fun s ↦ log (1 + 1 / s)) s ≠ 0) :
    (-deriv (fun s ↦ log (1 + s)) s) / deriv (fun s ↦ log (1 + 1 / s)) s = s := by
  have hder1 : HasDerivAt (fun s ↦ log (1 + s)) _ s :=
    ((hasDerivAt_id' _).const_add 1).log (by positivity)
  have hder2 : HasDerivAt (fun s ↦ log (1 + 1 / s)) _ s :=
    (((hasDerivAt_const _ 1).fun_div (hasDerivAt_id' _) (by positivity)).const_add 1).log (by positivity)
  rw [hder1.deriv, hder2.deriv]
  field_simp
  ring

/-- For V > Vₜ > 0 and A > 1, the expression γ = [(A − 1)V + Vₜ]/(V − Vₜ) equals (A − 1) + A Vₜ/(V − Vₜ). -/
theorem supply_sensitivity_eq_constant_plus_threshold_term (u y b : ℝ) (hu : 0 < u) (hy : 0 < y) (hb : 0 < b) :
    (b * (u + y) + u) / y = b + (1 + b) * u / y := by
  field_simp
  ring

end SizeElasticityAndSupplySensitivityOf
